import Mathlib

/-!
# Fixed points and flow potential of the one-loop O(2)×O(2) model

The O(2)×O(2) model of a stacked triangular antiferromagnet with planar spins has two-component fields p, q and quartic potential V = [x(p⁴+q⁴)+2y·p²q²]/24, with couplings x, y. In 4−ε dimensions (ep is ε>0), the one-loop beta functions bx and by' are taken as given:
β_x = −εx+(10x²+2y²)/3,
β_y = −εy+(8xy+4y²)/3.
With ℓ = −ln μ (μ is the renormalisation scale), the long-distance flow is dx/dℓ = −β_x, dy/dℓ = −β_y. The coupling tensor has squared norm |λ|² = (16x²+8y²)/3, at most ε²/2 at fixed points. The flow potential
A = −4ε(2x²+y²)/3+32(5x³+3xy²+y³)/27
satisfies ∂A/∂x = (16/3)β_x and ∂A/∂y = (8/3)β_y. The O(4) point is x=y=ε/4; the decoupled point is x=3ε/10, y=0. The variable z parametrises a straight line in the coupling plane, specified in each comment, with z=0 at the O(4) point.
-/

open Real

namespace FixedPointsAndFlowPotentialOf

/-- The beta function β_x is zero at the decoupled point x = 3ε/10, y = 0. -/
theorem beta_x_vanishes_at_decoupled_point (ep : ℝ) (hep : 0 < ep) :
    (-ep) * (3 * ep / 10) + (10 * (3 * ep / 10) ^ 2 + 2 * 0 ^ 2) / 3 = 0 := by
  ring

/-- On the line 8x + 4y = 3ε, the quantity 3β_x = 10x² + 2y² − 3εx equals 9(4x − ε)²/8, which has a double root at x = ε/4. -/
theorem beta_x_has_double_root_on_line (x ep : ℝ) (hx : 0 < x) (hep : 0 < ep) :
    10 * x ^ 2 + 2 * ((3 * ep - 8 * x) / 4) ^ 2 - 3 * ep * x = 9 * (4 * x - ep) ^ 2 / 8 := by
  ring

/-- The beta function β_x is zero at the O(4) point x = y = ε/4. -/
theorem beta_x_vanishes_at_o4_point (ep : ℝ) (hep : 0 < ep) :
    (-ep) * (ep / 4) + (10 * (ep / 4) ^ 2 + 2 * (ep / 4) ^ 2) / 3 = 0 := by
  ring

/-- The beta function β_y is zero at the O(4) point x = y = ε/4. -/
theorem beta_y_vanishes_at_o4_point (ep : ℝ) (hep : 0 < ep) :
    (-ep) * (ep / 4) + (8 * (ep / 4) * (ep / 4) + 4 * (ep / 4) ^ 2) / 3 = 0 := by
  ring

/-- On the line 8x + 4y = 3ε, the quantity 2x² + y² − 3ε²/16, which is (3/8)(|λ|² − ε²/2), equals 6(x − ε/4)². -/
theorem norm_excess_is_square_on_line (x ep : ℝ) (hx : 0 < x) (hep : 0 < ep) :
    2 * x ^ 2 + (3 * ep / 4 - 2 * x) ^ 2 - 3 * ep ^ 2 / 16 = 6 * (x - ep / 4) ^ 2 := by
  ring

/-- Along the line x = ε/4 + zε/20, y = ε/4 − zε/4, which joins the O(4) point (z = 0) to the decoupled point (z = 1), the flow potential is A = −ε³/12 + ε³(3z² − 2z³)/300. -/
theorem flow_potential_from_o4_to_decoupled_point (ep z : ℝ) (hep : 0 < ep) :
    (-4) * ep * (2 * (ep / 4 + z * ep / 20) ^ 2 + (ep / 4 - z * ep / 4) ^ 2) / 3 + 32 * (5 * (ep / 4 + z * ep / 20) ^ 3 + 3 * (ep / 4 + z * ep / 20) * (ep / 4 - z * ep / 4) ^ 2 + (ep / 4 - z * ep / 4) ^ 3) / 27 = (-ep ^ 3) / 12 + ep ^ 3 * (3 * z ^ 2 - 2 * z ^ 3) / 300 := by
  ring

/-- Along the line x = ε/4 + z, y = ε/4 − 2z through the O(4) point, the flow potential is A = −ε³/12 + 32z³/3, with no linear or quadratic term in z. -/
theorem flow_potential_has_cubic_inflection_at_o4_point (ep z : ℝ) (hep : 0 < ep) :
    (-4) * ep * (2 * (ep / 4 + z) ^ 2 + (ep / 4 - 2 * z) ^ 2) / 3 + 32 * (5 * (ep / 4 + z) ^ 3 + 3 * (ep / 4 + z) * (ep / 4 - 2 * z) ^ 2 + (ep / 4 - 2 * z) ^ 3) / 27 = (-ep ^ 3) / 12 + 32 * z ^ 3 / 3 := by
  ring

/-- For x, y > 0 and r = y/x, the quotient-rule expression for dr/dℓ, namely −(xβ_y − yβ_x)/x², equals (2x/3)·r(1 − r)². -/
theorem flow_rate_of_coupling_ratio (x y ep bx by' : ℝ) (hx : 0 < x) (hy : 0 < y) (hep : 0 < ep)
    (ebx : bx = (-ep) * x + (10 * x ^ 2 + 2 * y ^ 2) / 3)
    (eby' : by' = (-ep) * y + (8 * x * y + 4 * y ^ 2) / 3) :
    (-(by' * x - y * bx)) / x ^ 2 = 2 * x / 3 * (y / x) * (1 - y / x) ^ 2 := by
  subst eby' ebx
  field_simp
  ring

end FixedPointsAndFlowPotentialOf
